import Mathlib

/-!
# Linear extrapolation of the switching current of a tunnel junction

In a model tunnel junction at fixed temperature T, with barrier Δ = E_b/(k_B T), a current I < I_c0 drives reversal at the rate f₀ exp[−Δ(1 − I/I_c0)²], where f₀ is the attempt frequency. For pulse width t, put L = ln(f₀t). For 0 < L < Δ, rate times pulse width equals 1 at the reduced switching current I/I_c0 = 1 − √(L/Δ). This curve is taken as given. Its linear extrapolation is the tangent at a test point L₀. A faulty line has the same slope but keeps the curve's intercept, I/I_c0 = 1 at L = 0.

In the theorems, d is the barrier Δ and u is the test point L₀, both positive; x is the variable L; and slope is the derivative of I/I_c0 with respect to L at L₀, including its negative sign.
-/

open Real

namespace LinearExtrapolationOfTheSwitchingCurrent

/-- The line that starts at reduced current 1 at L = 0 and has the slope of the switching curve at L₀ reaches the height 1 − ½√(L₀/Δ) at L₀. -/
theorem faulty_line_height_at_test_point (d u slope : ℝ) (hd : 0 < d) (hu : 0 < u)
    (eslope : slope = deriv (fun x ↦ 1 - √(x / d)) u) :
    1 + slope * u = 1 - √(u / d) / 2 := by
  subst eslope
  have hder : HasDerivAt (fun x ↦ 1 - √(x / d)) _ u :=
    (((hasDerivAt_id' _).div_const d).sqrt (by positivity)).const_sub 1
  rw [hder.deriv]
  grind

/-- The tangent to the reduced switching current 1 − √(L/Δ) at the test point L₀ has the value 1 − ½√(L₀/Δ) at L = 0. -/
theorem tangent_intercept_of_reduced_switching_current (d u : ℝ) (hd : 0 < d) (hu : 0 < u) :
    1 - √(u / d) + deriv (fun x ↦ 1 - √(x / d)) u * (0 - u) = 1 - √(u / d) / 2 := by
  have hder : HasDerivAt (fun x ↦ 1 - √(x / d)) _ u :=
    (((hasDerivAt_id' _).div_const d).sqrt (by positivity)).const_sub 1
  rw [hder.deriv]
  grind

end LinearExtrapolationOfTheSwitchingCurrent
